import Mathlib

/-!
# First-order potential correction at the surfaces of an undoped film

An undoped, fully depleted semiconductor film of thickness t has fixed surface potentials ψf (front) and ψb (back), with ψf > ψb. The potential ψ varies with depth x alone and is zero where the intrinsic level meets the source Fermi level. Electrons follow Boltzmann statistics with a quasi-Fermi level equal to the source Fermi level; holes and fixed charge are left out. The intrinsic density ni and the permittivity ε are uniform.

With vt = kT/q, a = ψf/vt, d = (ψf − ψb)/vt and w = q ni t²/(ε vt). To first order in w, the electrons' own charge changes the straight-line potential, in units of vt, by u₁(s) = (w eᵃ/d²) [exp(−d s) − 1 + s (1 − exp(−d))], where s = x/t. The theorems evaluate this expression at s = 0 and s = 1.
-/

open Real

namespace FirstOrderPotentialCorrectionAtThe

/-- The expression for the first-order change of the potential is zero at the front surface, s = 0. -/
theorem potential_correction_zero_at_front_surface (a d w : ℝ) (ha : 0 < a) (hd : 0 < d) (hw : 0 < w) :
    w * exp a / d ^ 2 * (exp ((-d) * 0) - 1 + 0 * (1 - exp (-d))) = 0 := by
  norm_num

/-- The expression for the first-order change of the potential is zero at the back surface, s = 1. -/
theorem potential_correction_zero_at_back_surface (a d w : ℝ) (ha : 0 < a) (hd : 0 < d) (hw : 0 < w) :
    w * exp a / d ^ 2 * (exp ((-d) * 1) - 1 + 1 * (1 - exp (-d))) = 0 := by
  ring

end FirstOrderPotentialCorrectionAtThe
